import Mathlib

/-!
# Bias slope and source matching of a Mach-Zehnder modulator

A Mach-Zehnder modulator splits laser light equally into two arms with equal transmission and recombines it. The optical power at its output is proportional to 1 + cos θ, where θ = a + π * v / w is the phase difference between the arms. Here a is the bias phase, v is the RF voltage on top of the bias, and w > 0 is the voltage change that shifts θ by π.

The RF voltage comes from a source with series resistance p > 0. At the drive frequency the modulator input is a resistance q > 0. The ratio of the RF power delivered to q to the available power of the source is 4 * p * q / (p + q) ^ 2.
-/

open Real

namespace BiasSlopeAndSourceMatchingOf

/-- At zero RF voltage, the derivative of the cosine of the phase difference with respect to the voltage is −π sin a / w. -/
theorem deriv_cos_phase_at_zero_voltage (a w : ℝ) (hw : 0 < w) :
    deriv (fun v ↦ cos (a + π * v / w)) 0 = (-π) * sin a / w := by
  have hder : HasDerivAt (fun v ↦ cos (a + π * v / w)) _ 0 :=
    ((((hasDerivAt_id' _).const_mul π).div_const w).const_add a).cos
  rw [hder.deriv]
  ring

/-- The ratio of delivered to available power equals 1 minus the square of (p − q) / (p + q), the difference of the source and input resistances divided by their sum. -/
theorem power_ratio_eq_one_sub_mismatch_sq (p q : ℝ) (hp : 0 < p) (hq : 0 < q) :
    4 * p * q / (p + q) ^ 2 = 1 - ((p - q) / (p + q)) ^ 2 := by
  field_simp
  ring

end BiasSlopeAndSourceMatchingOf
